import Mathlib

/-!
# Hard disks in the Nordholm and Tarazona Mark I weighted-density models

Hard disks of diameter σ and number density ρ have packing fraction y = πρσ²/4. Their excess free energy is modelled using a density averaged with a normalized step weight of radius σ, whose Fourier transform W equals 1 at wavenumber k=0. Let ψ(y) be the excess free energy per particle in thermal units 1/β, with primes denoting y-derivatives. The pressure P obeys βP/ρ = 1+yψ′, and the structure factor S obeys 1/S = 1+2yψ′W+y²ψ″W². The direct correlation function c(r) is −(ψ′/2)Θ(σ−r) plus a continuous overlap term, Θ being the unit step.

The Nordholm form takes ψ = −ln(1−2y), for y<1/2. The Tarazona Mark I form, based on the scaled-particle equation of state, takes ψ = −ln(1−y)+y/(1−y), for y<1, giving 1/S = [1+yW/(1−y)][1+y(3−y)W/(1−y)²]. For Mark I, p1 stands for ψ′, p2 for ψ″, and cstep for the coefficient of −Θ(σ−r) in c(r).
-/

open Real

namespace HardDisksInTheNordholmAnd

/-- For the Nordholm form ψ = −ln(1−2y), the coefficient ψ′/2 of −Θ(σ−r) in the direct correlation function equals 1/(1−2y). -/
theorem nordholm_step_coefficient (y : ℝ) (hy : 0 < y) (hne : 1 - 2 * y ≠ 0) :
    deriv (fun y ↦ -log (1 - 2 * y)) y / 2 = 1 / (1 - 2 * y) := by
  have hder : HasDerivAt (fun y ↦ -log (1 - 2 * y)) _ y :=
    ((((hasDerivAt_id' _).const_mul 2).const_sub 1).log hne).fun_neg
  rw [hder.deriv]
  ring

/-- The Mark I excess free energy per particle, ψ = −ln(1−y) + y/(1−y), has derivative (2−y)/(1−y)² with respect to the packing fraction. -/
theorem mark_one_excess_free_energy_derivative (y p1 : ℝ) (hy : 0 < y) (hne : (1 - y) ^ 2 ≠ 0) (hne1 : 1 - y ≠ 0)
    (ep1 : p1 = (2 - y) / (1 - y) ^ 2) :
    deriv (fun y ↦ (-log (1 - y)) + y / (1 - y)) y = p1 := by
  subst ep1
  have hder : HasDerivAt (fun y ↦ (-log (1 - y)) + y / (1 - y)) _ y :=
    (((hasDerivAt_id' _).const_sub 1).log hne1).fun_neg.fun_add ((hasDerivAt_id' _).fun_div ((hasDerivAt_id' _).const_sub 1) hne1)
  rw [hder.deriv]
  field_simp
  ring

/-- For the Mark I form, βP/ρ = 1 + yψ′ equals the scaled-particle value 1/(1−y)². -/
theorem mark_one_gives_scaled_particle_equation_of_state (y : ℝ) (hy : 0 < y) (hne : 1 - y ≠ 0) (hne1 : (1 - y) ^ 2 ≠ 0) :
    1 + y * deriv (fun y ↦ (-log (1 - y)) + y / (1 - y)) y = 1 / (1 - y) ^ 2 := by
  have hder : HasDerivAt (fun y ↦ (-log (1 - y)) + y / (1 - y)) _ y :=
    (((hasDerivAt_id' _).const_sub 1).log hne).fun_neg.fun_add ((hasDerivAt_id' _).fun_div ((hasDerivAt_id' _).const_sub 1) hne)
  rw [hder.deriv]
  field_simp
  ring

/-- For the Mark I form, the coefficient ψ′/2 of −Θ(σ−r) in the direct correlation function equals (2−y)/(2(1−y)²). -/
theorem mark_one_step_coefficient (y cstep : ℝ) (hy : 0 < y) (hne : 2 * (1 - y) ^ 2 ≠ 0) (hne1 : 1 - y ≠ 0)
    (ecstep : cstep = (2 - y) / (2 * (1 - y) ^ 2)) :
    deriv (fun y ↦ (-log (1 - y)) + y / (1 - y)) y / 2 = cstep := by
  subst ecstep
  have hder : HasDerivAt (fun y ↦ (-log (1 - y)) + y / (1 - y)) _ y :=
    (((hasDerivAt_id' _).const_sub 1).log hne1).fun_neg.fun_add ((hasDerivAt_id' _).fun_div ((hasDerivAt_id' _).const_sub 1) hne1)
  rw [hder.deriv]
  field_simp
  ring

/-- Given the Mark I expressions ψ′ = (2−y)/(1−y)² and ψ″ = (3−y)/(1−y)³, the combination ψ′² − ψ″ equals 1/(1−y)⁴. -/
theorem mark_one_first_derivative_squared_minus_second (y p1 p2 : ℝ) (hy : 0 < y) (hne : (1 - y) ^ 2 ≠ 0) (hne1 : (1 - y) ^ 3 ≠ 0)
    (hne2 : (1 - y) ^ 4 ≠ 0) (ep1 : p1 = (2 - y) / (1 - y) ^ 2)
    (ep2 : p2 = (3 - y) / (1 - y) ^ 3) :
    p1 ^ 2 - p2 = 1 / (1 - y) ^ 4 := by
  subst ep2 ep1
  field_simp
  ring

/-- The y-derivative of y/(1−y)², which is d(βP)/dρ for the scaled-particle equation of state, equals the factored Mark I expression for 1/S at W = 1, that is, at zero wavenumber. -/
theorem mark_one_compressibility_relation (y : ℝ) (hy : 0 < y) (hne : (1 - y) ^ 2 ≠ 0) (hne1 : 1 - y ≠ 0) :
    deriv (fun y ↦ y / (1 - y) ^ 2) y = (1 + y * 1 / (1 - y)) * (1 + y * (3 - y) * 1 / (1 - y) ^ 2) := by
  have hder : HasDerivAt (fun y ↦ y / (1 - y) ^ 2) _ y :=
    (hasDerivAt_id' _).fun_div (((hasDerivAt_id' _).const_sub 1).fun_pow 2) hne
  rw [hder.deriv]
  field_simp
  ring

/-- At zero wavenumber, where W = 1, the factored Mark I expression for 1/S equals (1+y)/(1−y)³. -/
theorem mark_one_inverse_structure_factor_at_zero_wavenumber (y : ℝ) (hy : 0 < y) (hne : 1 - y ≠ 0) (hne1 : (1 - y) ^ 2 ≠ 0) (hne2 : (1 - y) ^ 3 ≠ 0) :
    (1 + y * 1 / (1 - y)) * (1 + y * (3 - y) * 1 / (1 - y) ^ 2) = (1 + y) / (1 - y) ^ 3 := by
  field_simp
  ring

end HardDisksInTheNordholmAnd
